import Mathlib

/-!
# Sheet resistance of a titanium silicide layer above a shallow junction

A planar, uniform titanium film of thickness t reacts completely with silicon to form TiSi₂. Per unit thickness of metal, the reaction consumes a thickness a of silicon and forms a thickness b of silicide. The silicide has the constant resistivity r, and its sheet resistance is r/(b·t). The junction stays at depth x below the original silicon surface. Silicon of thickness at least w, the margin, must remain between the silicide bottom and the junction, with 0 < w < x, so the metal thickness is at most (x − w)/a. The molar volumes of silicon, titanium and TiSi₂ are vs, vm and vd; in terms of them, a = 2·vs/vm and b = vd/vm.
-/

open Real

namespace SheetResistanceOfATitaniumSilicide

/-- The derivative of the silicide's sheet resistance r/(b·t) with respect to the metal thickness t is −r/(b·t²). -/
theorem deriv_sheet_resistance_wrt_metal_thickness (b t r : ℝ) (hb : 0 < b) (ht : 0 < t) (hr : 0 < r) :
    deriv (fun t ↦ r / (b * t)) t = (-r) / (b * t ^ 2) := by
  have hder : HasDerivAt (fun t ↦ r / (b * t)) _ t :=
    (hasDerivAt_const _ r).fun_div ((hasDerivAt_id' _).const_mul b) (by positivity)
  rw [hder.deriv]
  field_simp
  ring

/-- For the metal thickness (x − w)/a, the sheet resistance of the silicide is r·a/(b·(x − w)). -/
theorem sheet_resistance_at_largest_metal_thickness (a b r x w : ℝ) (ha : 0 < a) (hb : 0 < b) (hr : 0 < r) (hx : 0 < x) (hw : 0 < w)
    (hne : b * ((x - w) / a) ≠ 0) (hne1 : b * (x - w) ≠ 0) :
    r / (b * ((x - w) / a)) = r * a / (b * (x - w)) := by
  field_simp

/-- The derivative of the sheet resistance r·a/(b·(x − w)) with respect to the margin w is r·a/(b·(x − w)²). -/
theorem deriv_sheet_resistance_wrt_margin (a b r x w : ℝ) (ha : 0 < a) (hb : 0 < b) (hr : 0 < r) (hx : 0 < x) (hw : 0 < w)
    (hne : b * (x - w) ≠ 0) (hne1 : b * (x - w) ^ 2 ≠ 0) :
    deriv (fun w ↦ r * a / (b * (x - w))) w = r * a / (b * (x - w) ^ 2) := by
  have hder : HasDerivAt (fun w ↦ r * a / (b * (x - w))) _ w :=
    (hasDerivAt_const _ (r * a)).fun_div (((hasDerivAt_id' _).const_sub x).const_mul b) hne
  rw [hder.deriv]
  field_simp
  ring

/-- The ratio of the silicon thickness consumed to the silicide thickness formed is 2·vs/vd, twice the molar volume of silicon divided by that of TiSi₂. -/
theorem consumed_to_formed_thickness_ratio_from_molar_volumes (vs vm vd : ℝ) (hvs : 0 < vs) (hvm : 0 < vm) (hvd : 0 < vd) :
    2 * vs / vm / (vd / vm) = 2 * vs / vd := by
  field_simp

/-- The sheet resistance r·a/(b·x) for zero margin, divided by the sheet resistance r·a/(b·(x − w)) for the margin w, is 1 − w/x. -/
theorem sheet_resistance_ratio_without_to_with_margin (a b r x w : ℝ) (ha : 0 < a) (hb : 0 < b) (hr : 0 < r) (hx : 0 < x) (hw : 0 < w)
    (hne : r * a / (b * (x - w)) ≠ 0) (hne1 : b * (x - w) ≠ 0) :
    r * a / (b * x) / (r * a / (b * (x - w))) = 1 - w / x := by
  field_simp

/-- The sheet resistance r·a/(b·(x − w)) for the margin w minus the sheet resistance r·a/(b·x) for zero margin is r·a·w/(b·x·(x − w)). -/
theorem sheet_resistance_difference_due_to_margin (a b r x w : ℝ) (ha : 0 < a) (hb : 0 < b) (hr : 0 < r) (hx : 0 < x) (hw : 0 < w)
    (hne : b * (x - w) ≠ 0) (hne1 : b * x * (x - w) ≠ 0) :
    r * a / (b * (x - w)) - r * a / (b * x) = r * a * w / (b * x * (x - w)) := by
  grind

end SheetResistanceOfATitaniumSilicide
